import Mathlib

/-!
# Transmission of silicon self-interstitials through a carbon-doped layer

Silicon self-interstitials diffuse through a Si:C layer of thickness Ls, with depth x measured from its top. Carbon atoms capture them irreversibly, without saturation, as independent absorbing spheres of radius aa. The diffusivity Ds is uniform, without drift. Cc is the excess interstitial concentration far from a sphere, and r the distance from its centre. The decay length is ls = (4π·aa·Cₛ)^(−1/2), with Cₛ the carbon concentration; y stands for Ls/ls. Free excess interstitials are absent before and after the anneal. Θ(x) is the time integral of diffusivity times excess concentration, and Φ(x) = −dΘ/dx is the net dose crossing depth x. The transmission is T = Φ(Ls)/Φ(0). A perfect sink lies at the bottom face or behind a carbon-free spacer of thickness bs·ls. The profiles in r and x are taken as given.
-/

open Real

namespace TransmissionOfSiliconSelfInterstitialsThrough

/-- For the stationary concentration Cc·(1 − aa/r), the inward diffusion current through a sphere of radius r is 4π·aa·Ds·Cc, independent of r. -/
theorem current_into_absorbing_sphere (r Ds aa Cc : ℝ) (hr : 0 < r) (hDs : 0 < Ds) (haa : 0 < aa) (hCc : 0 < Cc) :
    4 * π * r ^ 2 * Ds * deriv (fun r ↦ Cc * (1 - aa / r)) r = 4 * π * aa * Ds * Cc := by
  have hder : HasDerivAt (fun r ↦ Cc * (1 - aa / r)) _ r :=
    (((hasDerivAt_const _ aa).fun_div (hasDerivAt_id' _) (by positivity)).const_sub 1).const_mul Cc
  rw [hder.deriv]
  field_simp
  ring

/-- For the profile Θ(x) = sinh((Ls − x)/ls)/sinh(Ls/ls), with Θ(0) = 1 and the sink at the bottom face, the transmitted dose times Ls equals (Ls/ls)/sinh(Ls/ls). This is its ratio to the dose 1/Ls through a carbon-free layer with the same Θ(0). -/
theorem transmitted_dose_relative_to_carbon_free_layer (Ls ls : ℝ) (hLs : 0 < Ls) (hls : 0 < ls) :
    (-Ls) * deriv (fun x ↦ sinh ((Ls - x) / ls) / sinh (Ls / ls)) Ls = Ls / ls / sinh (Ls / ls) := by
  have hder : HasDerivAt (fun x ↦ sinh ((Ls - x) / ls) / sinh (Ls / ls)) _ Ls :=
    (((hasDerivAt_id' _).const_sub Ls).div_const ls).sinh.div_const (sinh (Ls / ls))
  rw [hder.deriv]
  simp
  ring

/-- The profile Θ(x) = ls·[sinh((Ls − x)/ls) + bs·cosh((Ls − x)/ls)] satisfies Θ(Ls) = −bs·ls·Θ′(Ls), the condition at the bottom face for a sink behind a spacer of thickness bs·ls. -/
theorem profile_satisfies_spacer_boundary_condition (Ls ls bs : ℝ) (hLs : 0 < Ls) (hls : 0 < ls) (hbs : 0 < bs) :
    (-bs) * ls * deriv (fun x ↦ ls * (sinh ((Ls - x) / ls) + bs * cosh ((Ls - x) / ls))) Ls = ls * (sinh ((Ls - Ls) / ls) + bs * cosh ((Ls - Ls) / ls)) := by
  have hder : HasDerivAt (fun x ↦ ls * (sinh ((Ls - x) / ls) + bs * cosh ((Ls - x) / ls))) _ Ls :=
    ((((hasDerivAt_id' _).const_sub Ls).div_const ls).sinh.fun_add ((((hasDerivAt_id' _).const_sub Ls).div_const ls).cosh.const_mul bs)).const_mul ls
  rw [hder.deriv]
  simp only [Real.sinh_eq, Real.cosh_eq, Real.tanh_eq_sinh_div_cosh]
  field_simp
  ring

/-- For the profile Θ(x) = ls·[sinh((Ls − x)/ls) + bs·cosh((Ls − x)/ls)], which is normalized to unit transmitted dose, the entering dose −Θ′(0), that is 1/T, equals cosh(Ls/ls) + bs·sinh(Ls/ls). -/
theorem inverse_transmission_with_spacer (Ls ls bs : ℝ) (hLs : 0 < Ls) (hls : 0 < ls) (hbs : 0 < bs) :
    -deriv (fun x ↦ ls * (sinh ((Ls - x) / ls) + bs * cosh ((Ls - x) / ls))) 0 = cosh (Ls / ls) + bs * sinh (Ls / ls) := by
  have hder : HasDerivAt (fun x ↦ ls * (sinh ((Ls - x) / ls) + bs * cosh ((Ls - x) / ls))) _ 0 :=
    ((((hasDerivAt_id' _).const_sub Ls).div_const ls).sinh.fun_add ((((hasDerivAt_id' _).const_sub Ls).div_const ls).cosh.const_mul bs)).const_mul ls
  rw [hder.deriv]
  field_simp
  ring

/-- The factor (sinh y + bs·cosh y)/(cosh y + bs·sinh y), which gives the captures per unit volume at the top face in units of Φ(0)/ls, equals (tanh y + bs)/(1 + bs·tanh y). -/
theorem top_face_capture_factor_in_terms_of_tanh (bs y : ℝ) (hbs : 0 < bs) (hy : 0 < y) :
    (sinh y + bs * cosh y) / (cosh y + bs * sinh y) = (tanh y + bs) / (1 + bs * tanh y) := by
  rw [Real.tanh_eq_sinh_div_cosh]
  field_simp

/-- In the top-face capture factor (tanh y + bs)/(1 + bs·tanh y), the denominator minus the numerator equals (1 − bs)·(1 − tanh y). -/
theorem capture_factor_denominator_minus_numerator (bs y : ℝ) (hbs : 0 < bs) (hy : 0 < y) :
    1 + bs * tanh y - (tanh y + bs) = (1 - bs) * (1 - tanh y) := by
  ring

end TransmissionOfSiliconSelfInterstitialsThrough
